import Mathlib

/-!
# Light–current curve of a diode laser with Petermann factor

A diode laser runs in steady state in one mode with mean photon number p. The gain is linear in the carrier number n, and the lifetimes are constant. The net stimulated rate per photon is b(n − n_tr)/τ_sp, with n_tr the carrier number at transparency and τ_sp the radiative lifetime. Spontaneous emission enters the mode at the rate K·b·n/τ_sp, where K is the Petermann factor; K = 1 is the emission that one photon would stimulate.

With photon loss rate γ, nonradiative lifetime τ_nr, drive current I and elementary charge q, the other symbols are xi = b·n_tr/(γτ_sp), r = τ_sp/τ_nr, the scaled carrier number y = b·n/(γτ_sp) and the scaled current F = b·I/(qγ).
-/

open Real

namespace LightCurrentCurveOfADiode

/-- With the scaled carrier number y = (1 + xi)p/(K + p), net stimulated emission and spontaneous emission into the mode add up to the photon loss, all divided by γ. -/
theorem carrier_number_satisfies_photon_balance (p K xi y : ℝ) (hp : 0 < p) (hK : 0 < K) (hxi : 0 < xi) (ey : y = (1 + xi) * p / (K + p)) :
    (y - xi) * p + K * y = p := by
  subst ey
  field_simp
  ring

/-- For the same carrier number, the radiative, nonradiative and net stimulated terms of the carrier balance, scaled by b/γ, add up to the light–current expression F. -/
theorem carrier_losses_sum_to_scaled_current (p K b xi r F y : ℝ) (hp : 0 < p) (hK : 0 < K) (hb : 0 < b) (hxi : 0 < xi) (hr : 0 < r)
    (eF : F = (1 + xi) * p * (1 + r + b * p) / (K + p) - xi * b * p)
    (ey : y = (1 + xi) * p / (K + p)) :
    y * (1 + r) + b * (y - xi) * p = F := by
  subst ey eF
  ring

end LightCurrentCurveOfADiode
